import Mathlib

/-!
# Steady stress at the blocked ends of a Sn stripe under electromigration

A Sn stripe of length l occupies −l/2 ≤ x ≤ l/2 and carries a current whose electron wind pushes atoms towards −x. Both ends are blocked. The stress σ, positive in tension, is modelled by ∂σ/∂t = K ∂/∂x(∂σ/∂x − g) − σ/τ, where g is the stress gradient that would stop the atomic flux, τ is the relaxation time of the stress by creep, and K is the coefficient of the transport term. All three are uniform and independent of stress. The length w = √(Kτ) sets the scale of the steady profile σ(x) = g w sinh(x/w)/cosh(l/(2w)), which is the function in the theorems. There g, w and l are positive.
-/

open Real

namespace SteadyStressAtTheBlockedEnds

/-- At the end x = l/2, the gradient of the stress profile equals g, the value at which the atomic flux vanishes. -/
theorem stress_gradient_at_right_end (g w l : ℝ) (hg : 0 < g) (hw : 0 < w) (hl : 0 < l) :
    deriv (fun x ↦ g * w * sinh (x / w) / cosh (l / (2 * w))) (l / 2) = g := by
  have hder : HasDerivAt (fun x ↦ g * w * sinh (x / w) / cosh (l / (2 * w))) _ (l / 2) :=
    (((hasDerivAt_id' _).div_const w).sinh.const_mul (g * w)).div_const (cosh (l / (2 * w)))
  rw [hder.deriv]
  field_simp

/-- At the end x = −l/2, the gradient of the stress profile also equals g, so the flux vanishes there too. -/
theorem stress_gradient_at_left_end (g w l : ℝ) (hg : 0 < g) (hw : 0 < w) (hl : 0 < l) :
    deriv (fun x ↦ g * w * sinh (x / w) / cosh (l / (2 * w))) ((-l) / 2) = g := by
  have hder : HasDerivAt (fun x ↦ g * w * sinh (x / w) / cosh (l / (2 * w))) _ ((-l) / 2) :=
    (((hasDerivAt_id' _).div_const w).sinh.const_mul (g * w)).div_const (cosh (l / (2 * w)))
  rw [hder.deriv]
  simp only [Real.sinh_eq, Real.cosh_eq, Real.tanh_eq_sinh_div_cosh]
  field_simp
  ring

/-- The stress profile takes the value g w tanh(l/(2w)) at the tensile end x = l/2. -/
theorem end_stress_eq_tanh (g w l : ℝ) (hg : 0 < g) (hw : 0 < w) (hl : 0 < l) :
    g * w * sinh (l / 2 / w) / cosh (l / (2 * w)) = g * w * tanh (l / (2 * w)) := by
  rw [Real.tanh_eq_sinh_div_cosh]
  field_simp

end SteadyStressAtTheBlockedEnds
